import Mathlib

/-!
# Slope-dependent epitaxial growth over a long straight step

A long, straight surface step is overgrown by epitaxy. The growth rate along the local surface normal is taken as r0 + r1·θ + r2·θ²/2, where θ is the tilt angle and p = tan θ the surface slope. For small slopes, the growth rate along the wafer normal is approximated to second order in p by vv + bb·p + cc·p²/2, with vv = r0, bb = r1 and cc = r0 + r2 ≠ 0.

The growth time is tt, and x is the in-plane position across the step. In the slope equation, x is instead the position in a frame moving at velocity −bb, counted positive in the direction in which the slope profile advances. There kk = |cc|, and fan is the slope magnitude x/(kk·tt). For a rounded initial step, u is the position across it divided by its width, and 3u² − 2u³ is the fraction of the step height reached at u.
-/

open Real

namespace SlopeDependentEpitaxialGrowthOverA

/-- The derivative of the growth rate along the wafer normal with respect to the slope p, taken at p = 0, is r1. -/
theorem deriv_wafer_normal_growth_rate_at_zero_slope (r0 r1 r2 : ℝ) :
    deriv (fun p ↦ (r0 + r1 * arctan p + r2 * (arctan p) ^ 2 / 2) * √(1 + p ^ 2)) 0 = r1 := by
  have hder : HasDerivAt (fun p ↦ (r0 + r1 * arctan p + r2 * (arctan p) ^ 2 / 2) * √(1 + p ^ 2)) _ 0 :=
    ((((hasDerivAt_id' _).arctan.const_mul r1).const_add r0).fun_add ((((hasDerivAt_id' _).arctan.fun_pow 2).const_mul r2).div_const 2)).fun_mul ((((hasDerivAt_id' _).fun_pow 2).const_add 1).sqrt (by positivity))
  rw [hder.deriv]
  norm_num

/-- The parabolic surface height vv·tt − (x + bb·tt)²/(2·cc·tt) satisfies the growth law with the quadratic dependence on slope, at positive x and tt. -/
theorem parabolic_height_satisfies_quadratic_growth_law (x tt bb cc vv : ℝ) (hx : 0 < x) (htt : 0 < tt) (hne : 2 * cc * tt ≠ 0) :
    deriv (fun tt ↦ vv * tt - (x + bb * tt) ^ 2 / (2 * cc * tt)) tt = vv + bb * deriv (fun x ↦ vv * tt - (x + bb * tt) ^ 2 / (2 * cc * tt)) x + cc * (deriv (fun x ↦ vv * tt - (x + bb * tt) ^ 2 / (2 * cc * tt)) x) ^ 2 / 2 := by
  have hder1 : HasDerivAt (fun tt ↦ vv * tt - (x + bb * tt) ^ 2 / (2 * cc * tt)) _ tt :=
    ((hasDerivAt_id' _).const_mul vv).fun_sub (((((hasDerivAt_id' _).const_mul bb).const_add x).fun_pow 2).fun_div ((hasDerivAt_id' _).const_mul (2 * cc)) hne)
  have hder2 : HasDerivAt (fun x ↦ vv * tt - (x + bb * tt) ^ 2 / (2 * cc * tt)) _ x :=
    ((((hasDerivAt_id' _).add_const (bb * tt)).fun_pow 2).div_const (2 * cc * tt)).const_sub (vv * tt)
  rw [hder1.deriv, hder2.deriv]
  field_simp
  ring

/-- The slope profile P = x/(kk·tt) satisfies the slope equation ∂P/∂tt + kk·P·∂P/∂x = 0 at positive x and tt. -/
theorem linear_slope_profile_satisfies_slope_equation (x tt kk fan : ℝ) (hx : 0 < x) (htt : 0 < tt) (hkk : 0 < kk) (efan : fan = x / (kk * tt)) :
    deriv (fun tt ↦ x / (kk * tt)) tt + kk * fan * deriv (fun x ↦ x / (kk * tt)) x = 0 := by
  subst efan
  have hder1 : HasDerivAt (fun tt ↦ x / (kk * tt)) _ tt :=
    (hasDerivAt_const _ x).fun_div ((hasDerivAt_id' _).const_mul kk) (by positivity)
  have hder2 : HasDerivAt (fun x ↦ x / (kk * tt)) _ x :=
    (hasDerivAt_id' _).div_const (kk * tt)
  rw [hder1.deriv, hder2.deriv]
  ring

/-- For the rounded step, the fraction of the step height still to be covered at u, 1 − 3u² + 2u³, equals (1 − u)²·(1 + 2u). -/
theorem rounded_step_remaining_height_factorization (u : ℝ) (hu : 0 < u) :
    (1 - u) ^ 2 * (1 + 2 * u) = 1 - 3 * u ^ 2 + 2 * u ^ 3 := by
  ring

end SlopeDependentEpitaxialGrowthOverA
